import Mathlib

/-!
# Heating of an ideal gas during rapid filling of a chamber

A rigid, insulated chamber of volume V holds an ideal gas with constant molar heat capacities at pressure P₁ and absolute temperature Ti. The same gas enters from a supply at constant temperature Ts until the pressure is P₂. Both end states are uniform and at rest. Here g = cp/cv and x = P₁/P₂. The energy balance gives the final temperature T₂ = g·Ts/(1 + x·(g·Ts/Ti − 1)). The supply's work on the admitted gas, in units of P₂V, is w = (1/T₂ − x/Ti)·Ts.

In a variant, an initially empty chamber fills at constant molar flow ṅ and exchanges heat through a constant thermal conductance G with surfaces at Ts. With b = G/(cv·ṅ), its uniform gas temperature is (g·Ts + b·Ts)/(1 + b).

The theorems check algebraic identities between these expressions.
-/

open Real

namespace HeatingOfAnIdealGasDuring

/-- With the formula for T₂ inserted, the change in internal energy of the original and admitted gas together, (1 − x − w)/(g − 1) in units of P₂V, equals the supply's work w. -/
theorem final_temperature_satisfies_energy_balance (g x Ts Ti : ℝ) (hg : 0 < g) (hx : 0 < x) (hTs : 0 < Ts) (hTi : 0 < Ti) (hne : g - 1 ≠ 0) :
    (1 - x - ((1 + x * (g * Ts / Ti - 1)) / (g * Ts) - x / Ti) * Ts) / (g - 1) = ((1 + x * (g * Ts / Ti - 1)) / (g * Ts) - x / Ti) * Ts := by
  field_simp
  ring

/-- The reciprocal of the expression for T₂ is the sum of 1/Ti and 1/(g·Ts), weighted by x and 1 − x respectively. -/
theorem inverse_final_temperature_eq_weighted_sum (g x Ts Ti : ℝ) (hg : 0 < g) (hx : 0 < x) (hTs : 0 < Ts) (hTi : 0 < Ti) :
    (1 + x * (g * Ts / Ti - 1)) / (g * Ts) = x / Ti + (1 - x) / (g * Ts) := by
  field_simp
  ring

/-- For the initially empty chamber exchanging heat with surfaces at Ts, the temperature (g·Ts + b·Ts)/(1 + b) differs from Ts by the insulated rise (g − 1)·Ts divided by 1 + b. -/
theorem temperature_rise_with_heat_exchange (g Ts b : ℝ) (hg : 0 < g) (hTs : 0 < Ts) (hb : 0 < b) :
    (g * Ts + b * Ts) / (1 + b) - Ts = (g - 1) * Ts / (1 + b) := by
  field_simp
  ring

end HeatingOfAnIdealGasDuring
